import Mathlib

/-!
# Early closure of a trench by deposition shot noise: tail exponent and effective lead

Polysilicon fills a two-dimensional trench whose walls are divided into cells receiving independent Poisson deposits at constant rates. A facing pair of cells closes after k deposits, so its closing time is gamma distributed with mean t₀. The lead is x = 1 − (time)/t₀, positive for early closure and less than 1. By Stirling's formula, its density is approximately √(k/(2π)) exp[−k g(x)]/(1 − x), where g(x) = −x − log(1 − x) and log is the natural logarithm.

In the second theorem the flux falls linearly with depth. There t is the relative depth (0 at the mouth, 1 at the bottom), q is the fractional flux drop from mouth to bottom, and t₀ refers to the mouth. At time (1 − x)t₀, a pair at depth t has received on average the fraction (1 − x)(1 − qt) of the k deposits it needs.
-/

open Real

namespace EarlyClosureOfATrenchBy

/-- For a positive lead x ≠ 1, the function g(x) = −x − log(1 − x) in the exponent of the lead density has derivative x/(1 − x) with respect to x. -/
theorem tail_exponent_derivative (x : ℝ) (hx : 0 < x) (hne : 1 - x ≠ 0) :
    deriv (fun x ↦ (-x) - log (1 - x)) x = x / (1 - x) := by
  have hder : HasDerivAt (fun x ↦ (-x) - log (1 - x)) _ x :=
    (hasDerivAt_id' _).fun_neg.fun_sub (((hasDerivAt_id' _).const_sub 1).log hne)
  rw [hder.deriv]
  field_simp
  ring

/-- For positive lead x, relative depth t and flux drop q, the effective lead at that depth, 1 − (1 − x)(1 − qt), equals x + q(1 − x)t. -/
theorem effective_lead_under_falling_flux (x t q : ℝ) (hx : 0 < x) (ht : 0 < t) (hq : 0 < q) :
    1 - (1 - x) * (1 - q * t) = x + q * (1 - x) * t := by
  ring

end EarlyClosureOfATrenchBy
